import Mathlib

/-!
# Plasma time in atomic layer deposition of TiN with simultaneous ion etching

A TiN film grows by plasma-enhanced atomic layer deposition while Ar⁺ ions etch it. After plasma time t, the fraction θ = 1−exp(−t/T) of the adsorbed layer is converted, with time constant T. Growth per cycle is g₀θ−rt, where g₀ is the fully converted thickness and r the constant etch rate. For y = rT/g₀ between 0 and 1, its maximum is g₀(1−y+y·log y).

Ion energies ε, in units of the sputtering threshold, are uniformly distributed from v up to u. The yield is Y₀(√ε−1) above threshold, with Y₀ constant, and zero below; r is proportional to the mean yield. Wrongly applying Y₀(√ε−1) below threshold gives a smaller rate r₁, and w = r/r₁. When both rates give an optimum plasma time, using the wrong one loses rT(log w−1+1/w) of growth per cycle.
-/

open Real

namespace PlasmaTimeInAtomicLayerDeposition

/-- For positive t and T, the converted fraction θ = 1 − exp(−t/T) satisfies dθ/dt = (1 − θ)/T. -/
theorem converted_fraction_obeys_rate_equation (t T : ℝ) (ht : 0 < t) (hT : 0 < T) :
    deriv (fun t ↦ 1 - exp ((-t) / T)) t = (1 - (1 - exp ((-t) / T))) / T := by
  have hder : HasDerivAt (fun t ↦ 1 - exp ((-t) / T)) _ t :=
    ((hasDerivAt_id' _).fun_neg.div_const T).exp.const_sub 1
  rw [hder.deriv]
  ring

/-- For y > 0, the expression 1 − y + y log y has derivative log y. For y < 1 this expression is the maximum growth per cycle in units of g₀. -/
theorem reduced_maximum_growth_derivative (y : ℝ) (hy : 0 < y) :
    deriv (fun y ↦ 1 - y + y * log y) y = log y := by
  have hder : HasDerivAt (fun y ↦ 1 - y + y * log y) _ y :=
    ((hasDerivAt_id' _).const_sub 1).fun_add ((hasDerivAt_id' _).fun_mul ((hasDerivAt_id' _).log (by positivity)))
  rw [hder.deriv]
  field_simp
  ring

/-- For positive, distinct u and v, the expression M = (2(√u)³/3 − u + 1/3)/(u − v) has derivative (√u − 1 − M)/(u − v) with respect to u at fixed v. For v < 1 < u, M is the mean yield and √u − 1 the yield of the fastest ions, both in units of Y₀. -/
theorem mean_yield_derivative_in_upper_energy (u v : ℝ) (hu : 0 < u) (hv : 0 < v) (hne : u - v ≠ 0) :
    deriv (fun u ↦ (2 * (√u) ^ 3 / 3 - u + 1 / 3) / (u - v)) u = (√u - 1 - (2 * (√u) ^ 3 / 3 - u + 1 / 3) / (u - v)) / (u - v) := by
  have hder : HasDerivAt (fun u ↦ (2 * (√u) ^ 3 / 3 - u + 1 / 3) / (u - v)) _ u :=
    (((((((hasDerivAt_id' _).sqrt (by positivity)).fun_pow 3).const_mul 2).div_const 3).fun_sub (hasDerivAt_id' _)).add_const (1 / 3)).fun_div ((hasDerivAt_id' _).sub_const v) hne
  rw [hder.deriv]
  field_simp
  ring

/-- For w > 0, the expression log w − 1 + 1/w, which gives the growth lost at the wrong optimum time in units of rT, has derivative (w − 1)/w² with respect to the rate ratio w. -/
theorem growth_loss_derivative_in_rate_ratio (w : ℝ) (hw : 0 < w) :
    deriv (fun w ↦ log w - 1 + 1 / w) w = (w - 1) / w ^ 2 := by
  have hder : HasDerivAt (fun w ↦ log w - 1 + 1 / w) _ w :=
    (((hasDerivAt_id' _).log (by positivity)).sub_const 1).fun_add ((hasDerivAt_const _ 1).fun_div (hasDerivAt_id' _) (by positivity))
  rw [hder.deriv]
  field_simp
  ring

end PlasmaTimeInAtomicLayerDeposition
